import Mathlib

/-!
# Mean island length of adsorbed O atoms in a one-dimensional row

Oxygen atoms adsorb in a trough of a reconstructed Cu(110) surface, modelled as an infinitely long row of equivalent sites. Each site is empty or holds one atom. Two atoms on adjacent sites contribute a finite energy w, negative for attraction; there are no other interactions. The adlayer is in equilibrium at temperature T with a reservoir of O atoms. An island is an unbroken run of occupied sites with an empty site at each end, and its length is its number of atoms.

th is the coverage, the mean occupation of a site, between 0 and 1. q = exp(−w/kT) is the Boltzmann factor of an adjacent pair, with k the Boltzmann constant. x is the mean number of islands per site, so th/x is the mean island length. b stands for √(1 − 4·th·(1 − th)·(1 − q)).
-/

open Real

namespace MeanIslandLengthOfAdsorbedO

/-- If the number of islands per site is x = 2·th·(1 − th)/(1 + b), then the mean island length th/x equals (1 + b)/(2(1 − th)). -/
theorem mean_island_length_from_island_density (th q b x : ℝ) (hth : 0 < th) (hq : 0 < q) (hne : 1 + b ≠ 0) (hne1 : x ≠ 0)
    (hne2 : 2 * (1 - th) ≠ 0) (eb : b = √(1 - 4 * th * (1 - th) * (1 - q)))
    (ex : x = 2 * th * (1 - th) / (1 + b)) :
    th / x = (1 + b) / (2 * (1 - th)) := by
  subst ex eb
  field_simp

/-- At coverage 1/2, the expression (1 + b)/(2(1 − th)) for the mean island length equals 1 + √q. -/
theorem mean_island_length_at_half_coverage (q : ℝ) (hq : 0 < q) :
    (1 + √(1 - 4 * (1 / 2) * (1 - 1 / 2) * (1 - q))) / (2 * (1 - 1 / 2)) = 1 + √q := by
  ring

end MeanIslandLengthOfAdsorbedO
